import Mathlib

/-!
# Parallel-replica dynamics: mean exit time and speed-up

In parallel-replica dynamics, nn independent copies of a system (nn treated as real) run until the first escapes from a state; their times are summed. For exponential escape at rate kk, this search averages 1/kk in physical time and 1/(nn·kk) in wall (computing) time. Each cycle adds an overhead of mean wall times tds for dephasing and tss for correlation; tss also counts as physical time. Speed-up is physical time divided by wall time. Alternatively, the overhead is modelled as tzero + ln(nn)/gg, with tzero constant and gg the spectral gap (relaxation rate).

A non-exponential example has two equally occupied, non-communicating basins with escape rates kone and ktwo.

In stick-slip sliding at speed vv, rates are assumed quasi-static, replicas are driven at nn·vv during the search, and one slip occurs per lattice period ell.
-/

open Real

namespace ParallelReplicaDynamicsMeanExitTime

/-- For the two basins, the many-replica limit of the mean summed time, 2/(kone + ktwo), divided by the true mean exit time, (kone + ktwo)/(2·kone·ktwo), equals 4·kone·ktwo/(kone + ktwo)². -/
theorem two_basin_replica_to_true_mean_time_ratio (kone ktwo : ℝ) (hkone : 0 < kone) (hktwo : 0 < ktwo) :
    2 / (kone + ktwo) / ((kone + ktwo) / (2 * kone * ktwo)) = 4 * kone * ktwo / (kone + ktwo) ^ 2 := by
  field_simp
  ring

/-- The speed-up nn·(1 + kk·tss)/(1 + nn·kk·(tds + tss)) minus one, the value for a single ordinary trajectory, equals (nn·(1 − kk·tds) − 1)/(1 + nn·kk·(tds + tss)). -/
theorem speedup_minus_one_eq (kk nn tds tss : ℝ) (hkk : 0 < kk) (hnn : 0 < nn) (htds : 0 < tds) (htss : 0 < tss) :
    nn * (1 + kk * tss) / (1 + nn * kk * (tds + tss)) - 1 = (nn * (1 - kk * tds) - 1) / (1 + nn * kk * (tds + tss)) := by
  field_simp
  ring

/-- With logarithmic overhead, the mean wall time per cycle, 1/(nn·kk) + tzero + ln(nn)/gg, has the derivative −1/(nn²·kk) + 1/(gg·nn) with respect to the number of replicas nn. -/
theorem deriv_cycle_wall_time_wrt_replica_number (kk nn gg tzero : ℝ) (hkk : 0 < kk) (hnn : 0 < nn) (hgg : 0 < gg) (htzero : 0 < tzero) :
    deriv (fun nn ↦ 1 / (nn * kk) + tzero + log nn / gg) nn = (-1) / (nn ^ 2 * kk) + 1 / (gg * nn) := by
  have hder : HasDerivAt (fun nn ↦ 1 / (nn * kk) + tzero + log nn / gg) _ nn :=
    (((hasDerivAt_const _ 1).fun_div ((hasDerivAt_id' _).mul_const kk) (by positivity)).add_const tzero).fun_add (((hasDerivAt_id' _).log (by positivity)).div_const gg)
  rw [hder.deriv]
  field_simp
  ring

/-- In sliding, the physical time per slip, ell/vv, divided by the wall time per slip, (ell/vv − tss)/nn + tds + tss, equals nn/(1 + (vv/ell)·(nn·(tds + tss) − tss)), provided both denominators are nonzero. Here vv/ell is the slip frequency. -/
theorem sliding_speedup_eq (nn tds tss ell vv : ℝ) (hnn : 0 < nn) (htds : 0 < tds) (htss : 0 < tss) (hell : 0 < ell)
    (hvv : 0 < vv) (hne : (ell / vv - tss) / nn + tds + tss ≠ 0)
    (hne1 : 1 + vv / ell * (nn * (tds + tss) - tss) ≠ 0) :
    ell / vv / ((ell / vv - tss) / nn + tds + tss) = nn / (1 + vv / ell * (nn * (tds + tss) - tss)) := by
  field_simp
  ring

end ParallelReplicaDynamicsMeanExitTime
